import Mathlib

/-!
# Capacitor discharge through a series resistance into a clamp: current and energy split

A capacitor C, charged to V0, discharges from time t=0 through a resistance R into a clamp with voltage Vh + Rd·(current); Rd is its on-resistance. Parameters are constant and positive, V0>Vh, and no other path carries charge. S = R+Rd and U = V0−Vh. The closed-form voltages, currents and energies are taken as given.

Without inductance, vcap is the capacitor voltage, cur the current into the clamp, Ecl the total clamp energy (including heat in Rd), and Eres the total heat in R.

With series inductance L and zero initial current, u(t) is the capacitor voltage minus Vh. In the overdamped case, ia is the current and the decay rates a, b are the roots of LCs²−SCs+1=0. In the underdamped case, al = S/(2L) is the damping rate and w = √(1/(LC)−al²) the angular frequency.
-/

open Real

namespace CapacitorDischargeThroughASeriesResistance

/-- The capacitor voltage Vh + (V0 − Vh)·exp(−t/(SC)), minus the drop across S caused by the current ((V0 − Vh)/S)·exp(−t/(SC)), equals the clamp's constant voltage Vh. -/
theorem exponential_discharge_satisfies_loop_equation (t C R Rd Vh V0 S cur vcap : ℝ) (ht : 0 < t) (hC : 0 < C) (hR : 0 < R) (hRd : 0 < Rd)
    (hVh : 0 < Vh) (hV0 : 0 < V0) (eS : S = R + Rd)
    (ecur : cur = (V0 - Vh) / S * exp ((-t) / (S * C)))
    (evcap : vcap = Vh + (V0 - Vh) * exp ((-t) / (S * C))) :
    vcap - S * cur = Vh := by
  subst evcap ecur eS
  field_simp
  ring

/-- For the capacitor voltage Vh + (V0 − Vh)·exp(−t/(SC)), −C times its time derivative equals the current ((V0 − Vh)/S)·exp(−t/(SC)). -/
theorem discharge_current_from_exponential_voltage (t C R Rd Vh V0 S cur : ℝ) (ht : 0 < t) (hC : 0 < C) (hR : 0 < R) (hRd : 0 < Rd)
    (hVh : 0 < Vh) (hV0 : 0 < V0) (eS : S = R + Rd)
    (ecur : cur = (V0 - Vh) / S * exp ((-t) / (S * C))) :
    (-C) * deriv (fun t ↦ Vh + (V0 - Vh) * exp ((-t) / ((R + Rd) * C))) t = cur := by
  subst ecur eS
  have hder : HasDerivAt (fun t ↦ Vh + (V0 - Vh) * exp ((-t) / ((R + Rd) * C))) _ t :=
    (((hasDerivAt_id' _).fun_neg.div_const ((R + Rd) * C)).exp.const_mul (V0 - Vh)).const_add Vh
  rw [hder.deriv]
  field_simp

/-- The expressions for the clamp energy and the heat in R, together with the energy C·Vh²/2 left on the capacitor, add up to the initial energy C·V0²/2. -/
theorem clamp_resistor_and_residual_energies_sum_to_initial_energy (C R Rd Vh V0 Ecl Eres : ℝ) (hC : 0 < C) (hR : 0 < R) (hRd : 0 < Rd) (hVh : 0 < Vh)
    (hV0 : 0 < V0) (eEcl : Ecl = C * (V0 - Vh) * (Vh + (V0 - Vh) * Rd / (2 * (R + Rd))))
    (eEres : Eres = C * (V0 - Vh) ^ 2 * R / (2 * (R + Rd))) :
    Ecl + Eres + C * Vh ^ 2 / 2 = C * V0 ^ 2 / 2 := by
  subst eEres eEcl
  field_simp
  ring

/-- The clamp energy divided by the released energy C·(V0² − Vh²)/2, assumed nonzero, equals [2Vh + (V0 − Vh)·Rd/(R + Rd)]/(V0 + Vh), which does not contain C. -/
theorem clamp_share_of_released_energy (C R Rd Vh V0 Ecl : ℝ) (hC : 0 < C) (hR : 0 < R) (hRd : 0 < Rd) (hVh : 0 < Vh)
    (hV0 : 0 < V0) (hne : C * (V0 ^ 2 - Vh ^ 2) / 2 ≠ 0)
    (eEcl : Ecl = C * (V0 - Vh) * (Vh + (V0 - Vh) * Rd / (2 * (R + Rd)))) :
    Ecl / (C * (V0 ^ 2 - Vh ^ 2) / 2) = (2 * Vh + (V0 - Vh) * Rd / (R + Rd)) / (V0 + Vh) := by
  subst eEcl
  grind

/-- For u(t) = U·(b·exp(−at) − a·exp(−bt))/(b − a) with distinct positive decay rates a and b, the current −C·du/dt equals C·U·a·b·(exp(−at) − exp(−bt))/(b − a). -/
theorem overdamped_current_from_voltage (t C U a b ia : ℝ) (ht : 0 < t) (hC : 0 < C) (hU : 0 < U) (ha : 0 < a) (hb : 0 < b)
    (hne : b - a ≠ 0)
    (eia : ia = C * U * a * b * (exp ((-a) * t) - exp ((-b) * t)) / (b - a)) :
    (-C) * deriv (fun t ↦ U * (b * exp ((-a) * t) - a * exp ((-b) * t)) / (b - a)) t = ia := by
  subst eia
  have hder : HasDerivAt (fun t ↦ U * (b * exp ((-a) * t) - a * exp ((-b) * t)) / (b - a)) _ t :=
    (((((hasDerivAt_id' _).const_mul (-a)).exp.const_mul b).fun_sub (((hasDerivAt_id' _).const_mul (-b)).exp.const_mul a)).const_mul U).div_const (b - a)
  rw [hder.deriv]
  ring

/-- For u(t) = U·exp(−al·t)·(cos(wt) + (al/w)·sin(wt)), the current −C·du/dt equals C·U·((al² + w²)/w)·exp(−al·t)·sin(wt). -/
theorem underdamped_current_from_voltage (t C U al w : ℝ) (ht : 0 < t) (hC : 0 < C) (hU : 0 < U) (hal : 0 < al) (hw : 0 < w) :
    (-C) * deriv (fun t ↦ U * exp ((-al) * t) * (cos (w * t) + al / w * sin (w * t))) t = C * U * (al ^ 2 + w ^ 2) / w * exp ((-al) * t) * sin (w * t) := by
  have hder : HasDerivAt (fun t ↦ U * exp ((-al) * t) * (cos (w * t) + al / w * sin (w * t))) _ t :=
    (((hasDerivAt_id' _).const_mul (-al)).exp.const_mul U).fun_mul (((hasDerivAt_id' _).const_mul w).cos.fun_add (((hasDerivAt_id' _).const_mul w).sin.const_mul (al / w)))
  rw [hder.deriv]
  field_simp
  ring

/-- With Rd·(V0 − 3Vh)/(2Vh) substituted for R, and R + Rd nonzero, the two parts of the clamp energy per transferred charge are equal: the constant-voltage part Vh and the on-resistance part (V0 − Vh)·Rd/(2(R + Rd)). -/
theorem clamp_energy_parts_equal_at_crossover_resistance (Rd Vh V0 : ℝ) (hRd : 0 < Rd) (hVh : 0 < Vh) (hV0 : 0 < V0)
    (hne : 2 * (Rd * (V0 - 3 * Vh) / (2 * Vh) + Rd) ≠ 0) :
    Vh - (V0 - Vh) * Rd / (2 * (Rd * (V0 - 3 * Vh) / (2 * Vh) + Rd)) = 0 := by
  grind

end CapacitorDischargeThroughASeriesResistance
